import Mathlib

/-!
# Diffusion-limited coating of a porous sphere

A uniformly porous titania sphere of radius Ra is exposed to diethylzinc vapour. A fast, irreversible reaction forms a sharp front at radius rf between a saturated shell and a bare core. The precursor's number density in the pore gas is cc at the outer surface and zero at the front, and its profile over the distance r from the centre is taken as steady. Dd is the constant effective diffusivity, defined for the flux per total cross-section.

The ratio z = rf/Ra gives the coated volume fraction X = 1 − z³. With t the exposure time and t_s the time to coat the sphere to its centre, h = 2/(z(1 − z)(1 + 2z)) is the derivative of ln(t/t_s) with respect to X.
-/

open Real

namespace DiffusionLimitedCoatingOfAPorous

/-- For the steady concentration profile in the shell, the number of precursor molecules diffusing in through the outer surface per unit time is 4π Dd cc/(1/rf − 1/Ra). -/
theorem precursor_inflow_at_outer_surface (rf Ra Dd cc : ℝ) (hrf : 0 < rf) (hRa : 0 < Ra) (hDd : 0 < Dd) (hcc : 0 < cc)
    (hne : 1 / rf - 1 / Ra ≠ 0) :
    4 * π * Ra ^ 2 * Dd * deriv (fun r ↦ cc * (1 / rf - 1 / r) / (1 / rf - 1 / Ra)) Ra = 4 * π * Dd * cc / (1 / rf - 1 / Ra) := by
  have hder : HasDerivAt (fun r ↦ cc * (1 / rf - 1 / r) / (1 / rf - 1 / Ra)) _ Ra :=
    ((((hasDerivAt_const _ 1).fun_div (hasDerivAt_id' _) (by positivity)).const_sub (1 / rf)).const_mul cc).div_const (1 / rf - 1 / Ra)
  rw [hder.deriv]
  field_simp
  ring

/-- The product hX, the relative change in exposure time per relative change in coated volume fraction, equals 2 + 2(1 − z²)/(z(1 + 2z)). -/
theorem log_sensitivity_of_time_to_coated_fraction (z : ℝ) (hz : 0 < z) (hne : z * (1 - z) * (1 + 2 * z) ≠ 0) :
    2 * (1 - z ^ 3) / (z * (1 - z) * (1 + 2 * z)) = 2 + 2 * (1 - z ^ 2) / (z * (1 + 2 * z)) := by
  grind

end DiffusionLimitedCoatingOfAPorous
